import Mathlib

/-!
# Contact resistance in a thin-film thermoelectric cooler

A thermoelectric leg has length L and constant Seebeck coefficient Sb, resistivity rho and thermal conductivity kap. Transport is steady and one-dimensional at current density J; heat flows are per area. The cold end (x=0) is at temperature Tc, the hot end (x=L) at Tc+dT. Their contacts have specific resistances rc and rh and release heat rc·J² and rh·J². The temperature profile is taken as T(x) = Tc + dT·x/L + rho·J²·x(L−x)/(2·kap), the heat flux as Sb·T·J − kap·T′(x). Further, r = rho·L, b = r/2 + rc, ZS = Sb²/(rho·kap) is the figure of merit, and L0s = 2·rc/rho is the contact length. The best current is Sb·Tc/(2b). Without load, v is the retained fraction of the contact-free temperature depression at equal Tc; under a heat load q, v = √(q/qlim), with qlim = Sb²·Tc²/(4·rc).
-/

open Real

namespace ContactResistanceInAThinFilm

/-- At the current J = Sb·Tc/(2b), the Peltier heat Sb·Tc·J minus the Joule heat (r/2 + rc)·J² that returns to the cold end equals Sb²·Tc²/(4b). -/
theorem net_cooling_at_best_current (Sb r rc Tc b : ℝ) (hSb : 0 < Sb) (hr : 0 < r) (hrc : 0 < rc) (hTc : 0 < Tc)
    (eb : b = r / 2 + rc) :
    Sb * Tc * (Sb * Tc / (2 * b)) - (r / 2 + rc) * (Sb * Tc / (2 * b)) ^ 2 = Sb ^ 2 * Tc ^ 2 / (4 * b) := by
  subst eb
  field_simp
  ring

/-- For the contact resistance rc = rho·L·(1 − v)/(2v), the factor 1/(1 + 2·rc/(rho·L)) that multiplies the contact-free depression equals v. -/
theorem contact_resistance_for_retained_fraction (L rho v : ℝ) (hL : 0 < L) (hrho : 0 < rho) (hv : 0 < v)
    (hne : 1 + 2 * (rho * L * (1 - v) / (2 * v)) / (rho * L) ≠ 0) :
    1 / (1 + 2 * (rho * L * (1 - v) / (2 * v)) / (rho * L)) = v := by
  field_simp
  ring

/-- For the contact resistance rc = rho·L/18, the factor 1/(1 + 2·rc/(rho·L)) that multiplies the contact-free depression equals 9/10. -/
theorem contact_resistance_for_nine_tenths_retained (L rho : ℝ) (hL : 0 < L) (hrho : 0 < rho) :
    1 / (1 + 2 * (rho * L / 18) / (rho * L)) = 9 / 10 := by
  field_simp
  ring

/-- At x = L, the parabolic temperature profile takes the hot-end value Tc + dT. -/
theorem profile_meets_hot_end_temperature (J Tc L rho kap dT : ℝ) (hJ : 0 < J) (hTc : 0 < Tc) (hL : 0 < L) (hrho : 0 < rho)
    (hkap : 0 < kap) (hdT : 0 < dT) :
    Tc + dT * L / L + rho * J ^ 2 * L * (L - L) / (2 * kap) = Tc + dT := by
  field_simp
  ring

/-- For the parabolic profile, the heat flux at x = 0 minus the heat of the cold contact equals Sb·Tc·J − (rho·L/2 + rc)·J² − kap·dT/L. -/
theorem cold_end_load_of_parabolic_profile (Sb rc J Tc L rho kap dT : ℝ) (hSb : 0 < Sb) (hrc : 0 < rc) (hJ : 0 < J) (hTc : 0 < Tc)
    (hL : 0 < L) (hrho : 0 < rho) (hkap : 0 < kap) (hdT : 0 < dT) :
    Sb * (Tc + dT * 0 / L + rho * J ^ 2 * 0 * (L - 0) / (2 * kap)) * J - kap * deriv (fun x ↦ Tc + dT * x / L + rho * J ^ 2 * x * (L - x) / (2 * kap)) 0 - rc * J ^ 2 = Sb * Tc * J - (rho * L / 2 + rc) * J ^ 2 - kap * dT / L := by
  have hder : HasDerivAt (fun x ↦ Tc + dT * x / L + rho * J ^ 2 * x * (L - x) / (2 * kap)) _ 0 :=
    ((((hasDerivAt_id' _).const_mul dT).div_const L).const_add Tc).fun_add ((((hasDerivAt_id' _).const_mul (rho * J ^ 2)).fun_mul ((hasDerivAt_id' _).const_sub L)).div_const (2 * kap))
  rw [hder.deriv]
  field_simp
  ring

/-- For the parabolic profile, the heat flux at x = L plus the heat of the hot contact equals Sb·(Tc + dT)·J + (rho·L/2 + rh)·J² − kap·dT/L. -/
theorem rejected_heat_of_parabolic_profile (Sb rh J Tc L rho kap dT : ℝ) (hSb : 0 < Sb) (hrh : 0 < rh) (hJ : 0 < J) (hTc : 0 < Tc)
    (hL : 0 < L) (hrho : 0 < rho) (hkap : 0 < kap) (hdT : 0 < dT) :
    Sb * (Tc + dT * L / L + rho * J ^ 2 * L * (L - L) / (2 * kap)) * J - kap * deriv (fun x ↦ Tc + dT * x / L + rho * J ^ 2 * x * (L - x) / (2 * kap)) L + rh * J ^ 2 = Sb * (Tc + dT) * J + (rho * L / 2 + rh) * J ^ 2 - kap * dT / L := by
  have hder : HasDerivAt (fun x ↦ Tc + dT * x / L + rho * J ^ 2 * x * (L - x) / (2 * kap)) _ L :=
    ((((hasDerivAt_id' _).const_mul dT).div_const L).const_add Tc).fun_add ((((hasDerivAt_id' _).const_mul (rho * J ^ 2)).fun_mul ((hasDerivAt_id' _).const_sub L)).div_const (2 * kap))
  rw [hder.deriv]
  field_simp
  ring

/-- At x = L/2, the parabolic profile lies above the mean of the end temperatures by rho·L·J²/(8·kap/L). -/
theorem midpoint_temperature_of_parabolic_profile (J Tc L rho kap dT : ℝ) (hJ : 0 < J) (hTc : 0 < Tc) (hL : 0 < L) (hrho : 0 < rho)
    (hkap : 0 < kap) (hdT : 0 < dT) :
    Tc + dT * (L / 2) / L + rho * J ^ 2 * (L / 2) * (L - L / 2) / (2 * kap) = Tc + dT / 2 + rho * L * J ^ 2 / (8 * kap / L) := by
  field_simp
  ring

/-- The tangent to the profile at the cold end, extended to x = L/2, lies above the mean of the end temperatures by rho·L·J²/(4·kap/L). -/
theorem cold_end_tangent_at_midpoint (J Tc L rho kap dT : ℝ) (hJ : 0 < J) (hTc : 0 < Tc) (hL : 0 < L) (hrho : 0 < rho)
    (hkap : 0 < kap) (hdT : 0 < dT) :
    Tc + L / 2 * deriv (fun x ↦ Tc + dT * x / L + rho * J ^ 2 * x * (L - x) / (2 * kap)) 0 = Tc + dT / 2 + rho * L * J ^ 2 / (4 * kap / L) := by
  have hder : HasDerivAt (fun x ↦ Tc + dT * x / L + rho * J ^ 2 * x * (L - x) / (2 * kap)) _ 0 :=
    ((((hasDerivAt_id' _).const_mul dT).div_const L).const_add Tc).fun_add ((((hasDerivAt_id' _).const_mul (rho * J ^ 2)).fun_mul ((hasDerivAt_id' _).const_sub L)).div_const (2 * kap))
  rw [hder.deriv]
  field_simp
  ring

/-- The tangent to the profile at the hot end, extended back to x = L/2, lies above the mean of the end temperatures by rho·L·J²/(4·kap/L). -/
theorem hot_end_tangent_at_midpoint (J Tc L rho kap dT : ℝ) (hJ : 0 < J) (hTc : 0 < Tc) (hL : 0 < L) (hrho : 0 < rho)
    (hkap : 0 < kap) (hdT : 0 < dT) :
    Tc + dT - L / 2 * deriv (fun x ↦ Tc + dT * x / L + rho * J ^ 2 * x * (L - x) / (2 * kap)) L = Tc + dT / 2 + rho * L * J ^ 2 / (4 * kap / L) := by
  have hder : HasDerivAt (fun x ↦ Tc + dT * x / L + rho * J ^ 2 * x * (L - x) / (2 * kap)) _ L :=
    ((((hasDerivAt_id' _).const_mul dT).div_const L).const_add Tc).fun_add ((((hasDerivAt_id' _).const_mul (rho * J ^ 2)).fun_mul ((hasDerivAt_id' _).const_sub L)).div_const (2 * kap))
  rw [hder.deriv]
  field_simp
  ring

/-- The flux Sb²·Tc²/(2·(rho·L + 2·rc)), pumped at the best current and zero temperature difference, equals qlim times L0s/(L + L0s), where L0s = 2·rc/rho. -/
theorem pumped_flux_as_fraction_of_ceiling (Sb rc Tc L rho : ℝ) (hSb : 0 < Sb) (hrc : 0 < rc) (hTc : 0 < Tc) (hL : 0 < L)
    (hrho : 0 < rho) :
    Sb ^ 2 * Tc ^ 2 / (2 * (rho * L + 2 * rc)) = Sb ^ 2 * Tc ^ 2 / (4 * rc) * (2 * rc / rho) / (L + 2 * rc / rho) := by
  field_simp
  ring

/-- The depression at the best current under the load v²·qlim, written as L/kap times the difference between Sb²·Tc²/(2·(rho·L + 2·rc)) and that load, equals (ZS·Tc²/2)·[L/(L + L0s) − v²·L/L0s], where L0s = 2·rc/rho. -/
theorem loaded_depression_in_terms_of_contact_length (Sb rc Tc L rho kap v ZS : ℝ) (hSb : 0 < Sb) (hrc : 0 < rc) (hTc : 0 < Tc) (hL : 0 < L)
    (hrho : 0 < rho) (hkap : 0 < kap) (hv : 0 < v) (eZS : ZS = Sb ^ 2 / (rho * kap)) :
    L / kap * (Sb ^ 2 * Tc ^ 2 / (2 * (rho * L + 2 * rc)) - v ^ 2 * Sb ^ 2 * Tc ^ 2 / (4 * rc)) = ZS * Tc ^ 2 / 2 * (L / (L + 2 * rc / rho) - v ^ 2 * L / (2 * rc / rho)) := by
  subst eZS
  field_simp
  ring

/-- At L = L0s·(1/v − 1), the derivative of L/(L + L0s) with respect to L equals v²/L0s, the slope of the load term v²·L/L0s. -/
theorem slope_of_retained_fraction_at_best_length (L0s v : ℝ) (hL0s : 0 < L0s) (hv : 0 < v) (hne : L0s * (1 / v - 1) + L0s ≠ 0) :
    deriv (fun L ↦ L / (L + L0s)) (L0s * (1 / v - 1)) = v ^ 2 / L0s := by
  have hder : HasDerivAt (fun L ↦ L / (L + L0s)) _ (L0s * (1 / v - 1)) :=
    (hasDerivAt_id' _).fun_div ((hasDerivAt_id' _).add_const L0s) (by positivity)
  rw [hder.deriv]
  field_simp
  ring

end ContactResistanceInAThinFilm
